import Mathlib

/-!
# Harmonic Kramers problem: a decay rate and the initial values of the mean displacement

A particle of mass m moves in the potential mω₀²x²/2 with friction force −mγv and thermal white noise at temperature T. The damping ratio is ζ = γ/(2ω₀). The scaled position and velocity are q = ω₀x/v_T and u = v/v_T, with v_T = √(k_BT/m). The decay rates of the Kramers equation, in units of ω₀, are the eigenvalues of K₀ = u ∂/∂q + (2ζu − q) ∂/∂u on polynomials. For ζ ≥ 1, the two basic rates in these units are r and 1/r, with r + 1/r = 2ζ; mono denotes (q − ru)²(q − u/r)³.

For ζ > 1, put nu = √(ζ² − 1), so ζ = √(1 + nu²); tau = ω₀t is the scaled time. Starting from a displaced equilibrium density, the mean displacement divided by its initial value is exp(−ζ·tau)[cosh(nu·tau) + ζ sinh(nu·tau)/nu].
-/

open Real

namespace HarmonicKramersProblemADecayRate

/-- For positive q, u and r, the operator K₀ with 2ζ = r + 1/r maps the product (q − ru)²(q − u/r)³ to 2r + 3/r times itself. -/
theorem product_of_linear_forms_satisfies_eigenvalue_equation (q u r mono : ℝ) (hq : 0 < q) (hu : 0 < u) (hr : 0 < r)
    (emono : mono = (q - r * u) ^ 2 * (q - u / r) ^ 3) :
    u * deriv (fun q ↦ (q - r * u) ^ 2 * (q - u / r) ^ 3) q + ((r + 1 / r) * u - q) * deriv (fun u ↦ (q - r * u) ^ 2 * (q - u / r) ^ 3) u = (2 * r + 3 / r) * mono := by
  subst emono
  have hder1 : HasDerivAt (fun q ↦ (q - r * u) ^ 2 * (q - u / r) ^ 3) _ q :=
    (((hasDerivAt_id' _).sub_const (r * u)).fun_pow 2).fun_mul (((hasDerivAt_id' _).sub_const (u / r)).fun_pow 3)
  have hder2 : HasDerivAt (fun u ↦ (q - r * u) ^ 2 * (q - u / r) ^ 3) _ u :=
    ((((hasDerivAt_id' _).const_mul r).const_sub q).fun_pow 2).fun_mul ((((hasDerivAt_id' _).div_const r).const_sub q).fun_pow 3)
  rw [hder1.deriv, hder2.deriv]
  grind

/-- The overdamped expression for the normalised mean displacement equals 1 at tau = 0. -/
theorem overdamped_mean_displacement_starts_at_one (nu : ℝ) (hnu : 0 < nu) :
    exp ((-√(1 + nu ^ 2)) * 0) * (cosh (nu * 0) + √(1 + nu ^ 2) * sinh (nu * 0) / nu) = 1 := by
  norm_num

/-- The derivative with respect to tau of the overdamped expression for the normalised mean displacement vanishes at tau = 0, written here as derivative + 1 = 1. -/
theorem overdamped_mean_displacement_has_zero_initial_slope (nu : ℝ) (hnu : 0 < nu) :
    deriv (fun tau ↦ exp ((-√(1 + nu ^ 2)) * tau) * (cosh (nu * tau) + √(1 + nu ^ 2) * sinh (nu * tau) / nu)) 0 + 1 = 1 := by
  have hder : HasDerivAt (fun tau ↦ exp ((-√(1 + nu ^ 2)) * tau) * (cosh (nu * tau) + √(1 + nu ^ 2) * sinh (nu * tau) / nu)) _ 0 :=
    ((hasDerivAt_id' _).const_mul (-√(1 + nu ^ 2))).exp.fun_mul (((hasDerivAt_id' _).const_mul nu).cosh.fun_add ((((hasDerivAt_id' _).const_mul nu).sinh.const_mul (√(1 + nu ^ 2))).div_const nu))
  rw [hder.deriv]
  simp only [Real.sinh_eq, Real.cosh_eq, Real.tanh_eq_sinh_div_cosh]
  field_simp
  ring

end HarmonicKramersProblemADecayRate
